import Mathlib

/-!
# Cooling and heating with a thermoelectric couple

A thermoelectric couple cools a stage at absolute temperature t and rejects heat to a sink that is warmer by d. Its Seebeck coefficient a, electrical resistance r and thermal conductance k are constant, contact losses are neglected, and half the Joule heat reaches each end. At the electric current cur, qcur is the rate of heat removal from the stage and wcur the electrical input power. The figure of merit is z = a²/(r·k), so k can be written as a²/(r·z). The number y is the current in units of a·d/r, and fy is the cooling coefficient of performance (COP), heat removed over input power, at that current. With the mean temperature t + d/2, m stands for √(1 + z·(t + d/2)); the cooling COP is highest at the current a·d/(r·(m − 1)).
-/

open Real

namespace CoolingAndHeatingWithAThermoelectric

/-- With the resistance doubled, the thermal conductance halved and the current halved, the couple removes half as much heat from the stage. -/
theorem heat_removed_halves_for_double_length_at_half_current (t d a r k cur qcur : ℝ) (ht : 0 < t) (hd : 0 < d) (ha : 0 < a) (hr : 0 < r) (hk : 0 < k)
    (hcur : 0 < cur) (eqcur : qcur = a * cur * t - cur ^ 2 * r / 2 - k * d) :
    a * (cur / 2) * t - (cur / 2) ^ 2 * (2 * r) / 2 - k / 2 * d = qcur / 2 := by
  subst eqcur
  ring

/-- With the resistance doubled and the current halved, the electrical input power is half as large. -/
theorem input_power_halves_for_double_resistance_at_half_current (d a r cur wcur : ℝ) (hd : 0 < d) (ha : 0 < a) (hr : 0 < r) (hcur : 0 < cur)
    (ewcur : wcur = a * cur * d + cur ^ 2 * r) :
    a * (cur / 2) * d + (cur / 2) ^ 2 * (2 * r) = wcur / 2 := by
  subst ewcur
  ring

/-- At the current y·a·d/r, the cooling COP equals (y·t − y²·d/2 − 1/z) / (d·(y + y²)). The Seebeck coefficient and the resistance enter it only through z. -/
theorem cooling_cop_in_terms_of_reduced_current (y t d z a r fy : ℝ) (hy : 0 < y) (ht : 0 < t) (hd : 0 < d) (hz : 0 < z) (ha : 0 < a)
    (hr : 0 < r) (efy : fy = (y * t - y ^ 2 * d / 2 - 1 / z) / (d * (y + y ^ 2))) :
    (a * (a * d * y / r) * t - (a * d * y / r) ^ 2 * r / 2 - a ^ 2 / (r * z) * d) / (a * (a * d * y / r) * d + (a * d * y / r) ^ 2 * r) = fy := by
  subst efy
  field_simp

/-- At the current a·d/(r·(m − 1)), the work against the Seebeck voltage makes up the fraction (m − 1)/m of the electrical input power. -/
theorem seebeck_share_of_input_power_at_optimal_current (t d z a r m : ℝ) (ht : 0 < t) (hd : 0 < d) (hz : 0 < z) (ha : 0 < a) (hr : 0 < r)
    (hne : a * (a * d / (r * (m - 1))) * d + (a * d / (r * (m - 1))) ^ 2 * r ≠ 0)
    (hne1 : r * (m - 1) ≠ 0) (em : m = √(1 + z * (t + d / 2))) :
    a * (a * d / (r * (m - 1))) * d / (a * (a * d / (r * (m - 1))) * d + (a * d / (r * (m - 1))) ^ 2 * r) = (m - 1) / m := by
  subst em
  grind

/-- The heating COP, which counts the heat removed plus the input power as the heat delivered, equals the cooling COP at the same current plus one. -/
theorem heating_cop_eq_cooling_cop_add_one (t d a r k cur qcur wcur : ℝ) (ht : 0 < t) (hd : 0 < d) (ha : 0 < a) (hr : 0 < r)
    (hk : 0 < k) (hcur : 0 < cur) (eqcur : qcur = a * cur * t - cur ^ 2 * r / 2 - k * d)
    (ewcur : wcur = a * cur * d + cur ^ 2 * r) :
    (qcur + wcur) / wcur = qcur / wcur + 1 := by
  subst ewcur eqcur
  field_simp

end CoolingAndHeatingWithAThermoelectric
